import Mathlib

/-!
# Fluorine compensation of oxygen vacancies in HfO₂: electron counting and thermal correction

Neutral HfO₂ contains oxygen vacancies, fluorine and nitrogen. The densities are: xM hafnium atoms (2·xM oxygen sites), xv empty oxygen sites, xs fluorine and xn nitrogen on oxygen sites, xi interstitial fluorine. Without nitrogen, x0 = xv+xs counts sites lacking oxygen and xf = xs+xi all fluorine. D is the density of electrons given minus electrons taken in forming Hf⁴⁺, O²⁻, N³⁻ and F⁻. Neutrality requires nₑ−nₕ = D, where nₑ and nₕ are the densities of electrons added to and missing from these closed shells. For independent, mostly closed-shell defects in thermal equilibrium, nₑnₕ = xP² to leading order; xt is a target for nₑ. A vacancy binds electrons at energies E₁ and E₁+U. Its zero-, one- and two-electron states have weights 1, 2y and uy², with y = exp((μ−E₁)/kT), u = exp(−U/kT), electron chemical potential μ and thermal energy kT.
-/

open Real

namespace FluorineCompensationOfOxygenVacanciesIn

/-- When each Hf gives four electrons and each O takes two, each F one and each N three, the surplus of electrons given over electrons taken is D = 2·xv + xs − xn − xi. The hafnium density cancels. -/
theorem closed_shell_electron_surplus (xM xv xs xn xi : ℝ) (hxM : 0 < xM) (hxv : 0 < xv) (hxs : 0 < xs) (hxn : 0 < xn)
    (hxi : 0 < xi) :
    4 * xM - 2 * (2 * xM - xv - xs - xn) - (xs + xi) - 3 * xn = 2 * xv + xs - xn - xi := by
  ring

/-- Without nitrogen, with x0 − xs empty oxygen sites and xf − xs interstitial fluorine atoms per unit volume, the electron surplus is D = 2·x0 − xf, however the fluorine is divided between oxygen sites and interstices. -/
theorem electron_surplus_independent_of_fluorine_sites (xs x0 xf : ℝ) (hxs : 0 < xs) (hx0 : 0 < x0) (hxf : 0 < xf) :
    2 * (x0 - xs) + xs - (xf - xs) = 2 * x0 - xf := by
  ring

/-- The mean number of electrons on a vacancy, y times the y-derivative of the logarithm of its grand partition function 1 + 2y + uy², equals (2y + 2uy²)/(1 + 2y + uy²). -/
theorem vacancy_mean_occupation_from_partition_function (y u : ℝ) (hy : 0 < y) (hu : 0 < u) :
    y * deriv (fun y ↦ log (1 + 2 * y + u * y ^ 2)) y = (2 * y + 2 * u * y ^ 2) / (1 + 2 * y + u * y ^ 2) := by
  have hder : HasDerivAt (fun y ↦ log (1 + 2 * y + u * y ^ 2)) _ y :=
    ((((hasDerivAt_id' _).const_mul 2).const_add 1).fun_add (((hasDerivAt_id' _).fun_pow 2).const_mul u)).log (by positivity)
  rw [hder.deriv]
  ring

/-- The linear approximation 2y to the mean number of electrons on a vacancy, minus the full expression, equals 2y²(2 − u + uy)/(1 + 2y + uy²). -/
theorem error_of_linear_vacancy_occupation (y u : ℝ) (hy : 0 < y) (hu : 0 < u) :
    2 * y - (2 * y + 2 * u * y ^ 2) / (1 + 2 * y + u * y ^ 2) = 2 * y ^ 2 * (2 - u + u * y) / (1 + 2 * y + u * y ^ 2) := by
  field_simp
  ring

/-- For a given xP and the fluorine density xf = 2·x0 + xP²/xt − xt, the target electron density xt satisfies xt·(xt − D) = xP² with D = 2·x0 − xf, the equation that combines neutrality with the leading-order law of mass action. -/
theorem corrected_fluorine_density_satisfies_mass_action_at_target (x0 xP xt : ℝ) (hx0 : 0 < x0) (hxP : 0 < xP) (hxt : 0 < xt) :
    xt * (xt - (2 * x0 - (2 * x0 + xP ^ 2 / xt - xt))) = xP ^ 2 := by
  field_simp
  ring

end FluorineCompensationOfOxygenVacanciesIn
